import Mathlib

/-!
# Parameter contributions and the RC delay of a copper line

A performance depends linearly on three independent parameters. c1, c2 and c3 are the magnitudes of their contributions, each the absolute slope times the standard deviation of the parameter.

The other theorems concern a copper line of length L, width w, height H and constant resistivity rho. Grounded plates lie above and below it, each behind a dielectric of thickness d. Two grounded neighbours of the same width and height run beside it at the fixed centre-to-centre pitch P, so each side gap is P − w. The dielectric has permittivity eps everywhere. Rl is the resistance of the line and Cl its capacitance, modelled as the sum of four parallel-plate terms. ash is the share of the upper and lower plates in Cl, and 1 − ash is that of the neighbours.
-/

open Real

namespace ParameterContributionsAndTheRcDelay

/-- For three contributions, the squared differences over all pairs add up to three times the sum of squares minus the square of the sum. -/
theorem sum_sq_differences_of_three_contributions (c1 c2 c3 : ℝ) (hc1 : 0 < c1) (hc2 : 0 < c2) (hc3 : 0 < c3) :
    (c1 - c2) ^ 2 + (c1 - c3) ^ 2 + (c2 - c3) ^ 2 = 3 * (c1 ^ 2 + c2 ^ 2 + c3 ^ 2) - (c1 + c2 + c3) ^ 2 := by
  ring

/-- The product of the line's resistance and capacitance is 2 rho eps L² times the sum of 1/(H d) and 1/(w (P − w)). -/
theorem rc_product_of_line (w H d rho eps L P Cl Rl : ℝ) (hw : 0 < w) (hH : 0 < H) (hd : 0 < d) (hrho : 0 < rho)
    (heps : 0 < eps) (hL : 0 < L) (hP : 0 < P) (hne : P - w ≠ 0) (hne1 : w * (P - w) ≠ 0)
    (eCl : Cl = 2 * eps * L * (w / d + H / (P - w))) (eRl : Rl = rho * L / (w * H)) :
    Rl * Cl = 2 * rho * eps * L ^ 2 * (1 / (H * d) + 1 / (w * (P - w))) := by
  subst eRl eCl
  field_simp

/-- The logarithmic slope of the capacitance with respect to the line width is the plate share plus the neighbour share times w/(P − w). -/
theorem capacitance_log_slope_width (w H d eps L P Cl ash : ℝ) (hw : 0 < w) (hH : 0 < H) (hd : 0 < d) (heps : 0 < eps)
    (hL : 0 < L) (hP : 0 < P) (hne : P - w ≠ 0) (hne1 : w / d + H / (P - w) ≠ 0)
    (hne2 : Cl ≠ 0) (eCl : Cl = 2 * eps * L * (w / d + H / (P - w)))
    (eash : ash = w / d / (w / d + H / (P - w))) :
    deriv (fun w ↦ 2 * eps * L * (w / d + H / (P - w))) w * w / Cl = ash + (1 - ash) * w / (P - w) := by
  subst eash eCl
  have hder : HasDerivAt (fun w ↦ 2 * eps * L * (w / d + H / (P - w))) _ w :=
    (((hasDerivAt_id' _).div_const d).fun_add ((hasDerivAt_const _ H).fun_div ((hasDerivAt_id' _).const_sub P) hne)).const_mul (2 * eps * L)
  rw [hder.deriv]
  grind

/-- The logarithmic slope of the capacitance with respect to the line height equals the neighbour share. -/
theorem capacitance_log_slope_height (w H d eps L P Cl ash : ℝ) (hw : 0 < w) (hH : 0 < H) (hd : 0 < d) (heps : 0 < eps)
    (hL : 0 < L) (hP : 0 < P) (hne : P - w ≠ 0) (hne1 : w / d + H / (P - w) ≠ 0)
    (hne2 : Cl ≠ 0) (eCl : Cl = 2 * eps * L * (w / d + H / (P - w)))
    (eash : ash = w / d / (w / d + H / (P - w))) :
    deriv (fun H ↦ 2 * eps * L * (w / d + H / (P - w))) H * H / Cl = 1 - ash := by
  subst eash eCl
  have hder : HasDerivAt (fun H ↦ 2 * eps * L * (w / d + H / (P - w))) _ H :=
    (((hasDerivAt_id' _).div_const (P - w)).const_add (w / d)).const_mul (2 * eps * L)
  rw [hder.deriv]
  grind

/-- The logarithmic slope of the capacitance with respect to the dielectric thickness d is minus the plate share. -/
theorem capacitance_log_slope_dielectric_thickness (w H d eps L P Cl ash : ℝ) (hw : 0 < w) (hH : 0 < H) (hd : 0 < d) (heps : 0 < eps)
    (hL : 0 < L) (hP : 0 < P) (hne : P - w ≠ 0) (hne1 : w / d + H / (P - w) ≠ 0)
    (hne2 : Cl ≠ 0) (eCl : Cl = 2 * eps * L * (w / d + H / (P - w)))
    (eash : ash = w / d / (w / d + H / (P - w))) :
    deriv (fun d ↦ 2 * eps * L * (w / d + H / (P - w))) d * d / Cl = -ash := by
  subst eash eCl
  have hder : HasDerivAt (fun d ↦ 2 * eps * L * (w / d + H / (P - w))) _ d :=
    (((hasDerivAt_const _ w).fun_div (hasDerivAt_id' _) (by positivity)).add_const (H / (P - w))).const_mul (2 * eps * L)
  rw [hder.deriv]
  field_simp
  ring

/-- The logarithmic slope of the RC delay with respect to the dielectric thickness d is minus the plate share. -/
theorem rc_delay_log_slope_dielectric_thickness (w H d rho eps L P Cl Rl ash : ℝ) (hw : 0 < w) (hH : 0 < H) (hd : 0 < d) (hrho : 0 < rho)
    (heps : 0 < eps) (hL : 0 < L) (hP : 0 < P) (hne : P - w ≠ 0)
    (hne1 : w / d + H / (P - w) ≠ 0) (hne2 : Rl * Cl ≠ 0)
    (eCl : Cl = 2 * eps * L * (w / d + H / (P - w))) (eRl : Rl = rho * L / (w * H))
    (eash : ash = w / d / (w / d + H / (P - w))) :
    deriv (fun d ↦ rho * L / (w * H) * (2 * eps * L * (w / d + H / (P - w)))) d * d / (Rl * Cl) = -ash := by
  subst eash eRl eCl
  have hder : HasDerivAt (fun d ↦ rho * L / (w * H) * (2 * eps * L * (w / d + H / (P - w)))) _ d :=
    ((((hasDerivAt_const _ w).fun_div (hasDerivAt_id' _) (by positivity)).add_const (H / (P - w))).const_mul (2 * eps * L)).const_mul (rho * L / (w * H))
  rw [hder.deriv]
  field_simp
  ring

end ParameterContributionsAndTheRcDelay
